import Mathlib

/-!
# Choked orifice flow: ideal-gas throat identities and a second-virial correction

A gas flows isentropically from rest at temperature T₀ through a choked orifice. For the ideal gas, Rq is the gas constant R, cq the constant molar heat capacity cₚ, ks = R/cₚ, and gmq = 1/(1 − ks) the heat-capacity ratio γ. The ratio of throat to inlet temperature, tsq, is taken as 2(1 − ks)/(2 − ks), where the ideal mass flux peaks.

The real gas has molar Gibbs energy gibbs = cq·Tq·(1 − log Tq) + Rq·Tq·log Pq + lq·Bq·Pq. Here Tq is the temperature T and Pq the pressure P, in fixed units, and lq is the strength λ of the correction. The second virial coefficient B has the particular form Bq = bq − aq/Tq + dq·Tq², with positive constants bq, aq, dq; B′ means dB/dT. Tq, Pq, Rq, cq and lq are positive.
-/

open Real

namespace ChokedOrificeFlowIdealGasThroat

/-- The ideal-gas ratio of throat to inlet temperature, 2(1 − ks)/(2 − ks), equals 2/(γ + 1). -/
theorem throat_temperature_ratio_eq_two_div_gamma_add_one (ks gmq tsq : ℝ) (hks : 0 < ks) (hne : 1 - ks ≠ 0) (hne1 : 2 - ks ≠ 0)
    (hne2 : gmq + 1 ≠ 0) (egmq : gmq = 1 / (1 - ks)) (etsq : tsq = 2 * (1 - ks) / (2 - ks)) :
    tsq = 2 / (gmq + 1) := by
  subst etsq egmq
  grind

/-- Twice the ideal-gas enthalpy drop from inlet to throat, which is 2(1 − tsq)/ks in units of RT₀, equals γ times the temperature ratio tsq. -/
theorem twice_throat_enthalpy_drop_eq_gamma_mul_temperature_ratio (ks gmq tsq : ℝ) (hks : 0 < ks) (hne : 1 - ks ≠ 0) (hne1 : 2 - ks ≠ 0)
    (egmq : gmq = 1 / (1 - ks)) (etsq : tsq = 2 * (1 - ks) / (2 - ks)) :
    2 * (1 - tsq) / ks = gmq * tsq := by
  subst etsq egmq
  field_simp
  ring

/-- The sum (1 − ks)/ks + 1/2, the exponent of the throat temperature ratio in the ideal choked mass flux, equals (γ + 1)/(2(γ − 1)). -/
theorem ideal_choked_flux_exponent_in_terms_of_gamma (ks gmq : ℝ) (hks : 0 < ks) (hne : 1 - ks ≠ 0) (hne1 : 2 * (gmq - 1) ≠ 0)
    (egmq : gmq = 1 / (1 - ks)) :
    (1 - ks) / ks + 1 / 2 = (gmq + 1) / (2 * (gmq - 1)) := by
  subst egmq
  grind

/-- For the given Gibbs energy g, the molar volume ∂g/∂P at fixed temperature equals RT/P + λB. -/
theorem molar_volume_from_virial_gibbs_energy (Tq Pq Rq cq bq aq dq lq Bq : ℝ) (hTq : 0 < Tq) (hPq : 0 < Pq) (hRq : 0 < Rq)
    (hcq : 0 < cq) (hbq : 0 < bq) (haq : 0 < aq) (hdq : 0 < dq) (hlq : 0 < lq)
    (eBq : Bq = bq - aq / Tq + dq * Tq ^ 2) :
    deriv (fun Pq ↦ cq * Tq * (1 - log Tq) + Rq * Tq * log Pq + lq * (bq - aq / Tq + dq * Tq ^ 2) * Pq) Pq = Rq * Tq / Pq + lq * Bq := by
  subst eBq
  have hder : HasDerivAt (fun Pq ↦ cq * Tq * (1 - log Tq) + Rq * Tq * log Pq + lq * (bq - aq / Tq + dq * Tq ^ 2) * Pq) _ Pq :=
    ((((hasDerivAt_id' _).log (by positivity)).const_mul (Rq * Tq)).const_add (cq * Tq * (1 - log Tq))).fun_add ((hasDerivAt_id' _).const_mul (lq * (bq - aq / Tq + dq * Tq ^ 2)))
  rw [hder.deriv]
  ring

/-- For the given Gibbs energy g and form of B, the molar entropy −∂g/∂T at fixed pressure equals cₚ log T − R log P − λB′P. -/
theorem molar_entropy_from_virial_gibbs_energy (Tq Pq Rq cq bq aq dq lq : ℝ) (hTq : 0 < Tq) (hPq : 0 < Pq) (hRq : 0 < Rq) (hcq : 0 < cq)
    (hbq : 0 < bq) (haq : 0 < aq) (hdq : 0 < dq) (hlq : 0 < lq) :
    -deriv (fun Tq ↦ cq * Tq * (1 - log Tq) + Rq * Tq * log Pq + lq * (bq - aq / Tq + dq * Tq ^ 2) * Pq) Tq = cq * log Tq - Rq * log Pq - lq * deriv (fun Tq ↦ bq - aq / Tq + dq * Tq ^ 2) Tq * Pq := by
  have hder1 : HasDerivAt (fun Tq ↦ cq * Tq * (1 - log Tq) + Rq * Tq * log Pq + lq * (bq - aq / Tq + dq * Tq ^ 2) * Pq) _ Tq :=
    ((((hasDerivAt_id' _).const_mul cq).fun_mul (((hasDerivAt_id' _).log (by positivity)).const_sub 1)).fun_add (((hasDerivAt_id' _).const_mul Rq).mul_const (log Pq))).fun_add ((((((hasDerivAt_const _ aq).fun_div (hasDerivAt_id' _) (by positivity)).const_sub bq).fun_add (((hasDerivAt_id' _).fun_pow 2).const_mul dq)).const_mul lq).mul_const Pq)
  have hder2 : HasDerivAt (fun Tq ↦ bq - aq / Tq + dq * Tq ^ 2) _ Tq :=
    (((hasDerivAt_const _ aq).fun_div (hasDerivAt_id' _) (by positivity)).const_sub bq).fun_add (((hasDerivAt_id' _).fun_pow 2).const_mul dq)
  rw [hder1.deriv, hder2.deriv]
  field_simp
  ring

/-- For the given Gibbs energy g and form of B, the molar enthalpy g − T ∂g/∂T, with the derivative taken at fixed pressure, equals cₚT + λ(B − TB′)P. -/
theorem molar_enthalpy_from_virial_gibbs_energy (Tq Pq Rq cq bq aq dq lq Bq gibbs : ℝ) (hTq : 0 < Tq) (hPq : 0 < Pq) (hRq : 0 < Rq)
    (hcq : 0 < cq) (hbq : 0 < bq) (haq : 0 < aq) (hdq : 0 < dq) (hlq : 0 < lq)
    (eBq : Bq = bq - aq / Tq + dq * Tq ^ 2)
    (egibbs : gibbs = cq * Tq * (1 - log Tq) + Rq * Tq * log Pq + lq * Bq * Pq) :
    gibbs - Tq * deriv (fun Tq ↦ cq * Tq * (1 - log Tq) + Rq * Tq * log Pq + lq * (bq - aq / Tq + dq * Tq ^ 2) * Pq) Tq = cq * Tq + lq * (Bq - Tq * deriv (fun Tq ↦ bq - aq / Tq + dq * Tq ^ 2) Tq) * Pq := by
  subst egibbs eBq
  have hder1 : HasDerivAt (fun Tq ↦ cq * Tq * (1 - log Tq) + Rq * Tq * log Pq + lq * (bq - aq / Tq + dq * Tq ^ 2) * Pq) _ Tq :=
    ((((hasDerivAt_id' _).const_mul cq).fun_mul (((hasDerivAt_id' _).log (by positivity)).const_sub 1)).fun_add (((hasDerivAt_id' _).const_mul Rq).mul_const (log Pq))).fun_add ((((((hasDerivAt_const _ aq).fun_div (hasDerivAt_id' _) (by positivity)).const_sub bq).fun_add (((hasDerivAt_id' _).fun_pow 2).const_mul dq)).const_mul lq).mul_const Pq)
  have hder2 : HasDerivAt (fun Tq ↦ bq - aq / Tq + dq * Tq ^ 2) _ Tq :=
    (((hasDerivAt_const _ aq).fun_div (hasDerivAt_id' _) (by positivity)).const_sub bq).fun_add (((hasDerivAt_id' _).fun_pow 2).const_mul dq)
  rw [hder1.deriv, hder2.deriv]
  field_simp
  ring

end ChokedOrificeFlowIdealGasThroat
